import Mathlib

/-!
# The ion-energy window of atomic layer etching at fixed fluence

Chlorination leaves Ny chlorine atoms per unit area; ions of energy E then strike until the running fluence p reaches Fy. The assumed yields (atoms removed per ion) are Ymy = B(√E−umy) on chlorinated and A(√E−usy) on bare surface; umy < usy are the square roots of the threshold energies. Ions meet chlorinated surface with probability θ, the remaining chlorine fraction, and each atom removed there carries off xy chlorine atoms on average.

At most a fraction d of the chlorine remains when √E ≥ umy + ay/Fy (the window's lower edge), with ay = Ny·ln(1/d)/(xy·B). Bare-surface sputtering removes at most a fraction f of the self-limited etch depth when √E ≤ usy + by'/Fy (the upper edge), with by' = f·Ny/(xy·A). For ay > by', the window closes at the fluence F₁ = (ay−by')/(usy−umy).
-/

open Real

namespace TheIonEnergyWindowOfAtomic

/-- The chlorine fraction θ(p) = exp(−xy·Ymy·p/Ny) satisfies the rate equation Ny·dθ/dp = −xy·Ymy·θ at every positive fluence p. -/
theorem exponential_chlorine_fraction_solves_rate_equation (p Ymy Ny xy : ℝ) (hp : 0 < p) (hYmy : 0 < Ymy) (hNy : 0 < Ny) (hxy : 0 < xy) :
    Ny * deriv (fun p ↦ exp ((-xy) * Ymy * p / Ny)) p = (-xy) * Ymy * exp ((-xy) * Ymy * p / Ny) := by
  have hder : HasDerivAt (fun p ↦ exp ((-xy) * Ymy * p / Ny)) _ p :=
    (((hasDerivAt_id' _).const_mul ((-xy) * Ymy)).div_const Ny).exp
  rw [hder.deriv]
  field_simp

/-- Measured in √E, the upper edge of the window minus the lower edge equals the threshold gap usy − umy less (ay − by')/Fy. -/
theorem window_width_in_sqrt_energy (Fy umy usy ay by' : ℝ) (hFy : 0 < Fy) (humy : 0 < umy) (husy : 0 < usy) (hay : 0 < ay)
    (hby' : 0 < by') :
    usy + by' / Fy - (umy + ay / Fy) = usy - umy - (ay - by') / Fy := by
  ring

/-- For ay ≠ by', the upper edge in √E, usy + by'/F₁ with 1/F₁ written as (usy − umy)/(ay − by'), equals (ay·usy − by'·umy)/(ay − by'). -/
theorem upper_edge_in_sqrt_energy_at_closing_fluence (umy usy ay by' : ℝ) (humy : 0 < umy) (husy : 0 < usy) (hay : 0 < ay) (hby' : 0 < by')
    (hne : ay - by' ≠ 0) :
    usy + by' * (usy - umy) / (ay - by') = (ay * usy - by' * umy) / (ay - by') := by
  field_simp
  ring

/-- For ay ≠ by', the lower edge in √E, umy + ay/F₁ with 1/F₁ written as (usy − umy)/(ay − by'), equals (ay·usy − by'·umy)/(ay − by'). -/
theorem lower_edge_in_sqrt_energy_at_closing_fluence (umy usy ay by' : ℝ) (humy : 0 < umy) (husy : 0 < usy) (hay : 0 < ay) (hby' : 0 < by')
    (hne : ay - by' ≠ 0) :
    umy + ay * (usy - umy) / (ay - by') = (ay * usy - by' * umy) / (ay - by') := by
  field_simp
  ring

end TheIonEnergyWindowOfAtomic
